import Mathlib

/-!
# Apparent activation energies in linear-parabolic oxide growth

A planar oxide of thickness x grows isothermally from a bare surface by steady diffusion (diffusivity Dd) and first-order interface reaction (rate constant ks). The oxidant concentration is Cs just inside the outer surface and Cint at the interface; unit oxide volume takes up Nv molecules. With A=2·Dd/ks, B=2·Dd·Cs/Nv and V=B/A, growth takes time t=x/V+x²/B. The scaled thickness is u=x/A, written us as a function of the scaled time sg=B·t/A².

Arrhenius laws with constant prefactors are assumed: B=B0·exp(−b·EP) and V=V0·exp(−b·EL), where b=1/(k_B·T). Also, Ds=EL−EP and Gs=EL−EP/2. The apparent activation energies −∂ln(q)/∂b, whose formulas enter as hypotheses, are ERu (q=dx/dt) and Etu (q=1/t), both at fixed thickness, and Exu (q=x) at fixed time. The weight wu=2u/(1+2u) is diffusion's share of the inverse growth rate, and nn=(1+u)/(1+2u) is the local growth exponent ∂ln(x)/∂ln(t).
-/

open Real

namespace ApparentActivationEnergiesInLinearParabolic

/-- At the interface concentration Cint = Dd·Cs/(Dd + ks·x), the diffusive flux through the oxide equals the reaction flux at the interface. -/
theorem interface_concentration_balances_fluxes (x Dd ks Cs Cint : ℝ) (hx : 0 < x) (hDd : 0 < Dd) (hks : 0 < ks) (hCs : 0 < Cs)
    (eCint : Cint = Dd * Cs / (Dd + ks * x)) :
    Dd * (Cs - Cint) / x = ks * Cint := by
  subst eCint
  field_simp
  ring

/-- With Cint = Dd·Cs/(Dd + ks·x), the growth rate ks·Cint/Nv equals B/(A + 2x), where A = 2·Dd/ks and B = 2·Dd·Cs/Nv. -/
theorem growth_rate_linear_parabolic_form (x Dd ks Cs Nv Cint : ℝ) (hx : 0 < x) (hDd : 0 < Dd) (hks : 0 < ks) (hCs : 0 < Cs)
    (hNv : 0 < Nv) (eCint : Cint = Dd * Cs / (Dd + ks * x)) :
    ks * Cint / Nv = 2 * Dd * Cs / Nv / (2 * Dd / ks + 2 * x) := by
  subst eCint
  field_simp

/-- For positive scaled time sg, the scaled thickness us = (√(1 + 4·sg) − 1)/2 satisfies the scaled growth law us² + us = sg. -/
theorem scaled_thickness_solves_growth_law (sg us : ℝ) (hsg : 0 < sg) (eus : us = (√(1 + 4 * sg) - 1) / 2) :
    us ^ 2 + us = sg := by
  subst eus
  grind

/-- The logarithmic derivative of the scaled thickness with respect to the scaled time, (sg/us)·d(us)/d(sg), equals (1 + us)/(1 + 2·us). -/
theorem local_growth_exponent (sg us : ℝ) (hsg : 0 < sg) (hne : us ≠ 0) (hne1 : 1 + 2 * us ≠ 0)
    (eus : us = (√(1 + 4 * sg) - 1) / 2) :
    sg * deriv (fun sg ↦ (√(1 + 4 * sg) - 1) / 2) sg / us = (1 + us) / (1 + 2 * us) := by
  subst eus
  have hder : HasDerivAt (fun sg ↦ (√(1 + 4 * sg) - 1) / 2) _ sg :=
    (((((hasDerivAt_id' _).const_mul 4).const_add 1).sqrt (by positivity)).sub_const 1).div_const 2
  rw [hder.deriv]
  grind

/-- When B and V follow Arrhenius laws, the logarithm of the length A = B/V has derivative Ds = EL − EP with respect to b. -/
theorem log_length_scale_derivative_eq_energy_difference (b EP EL B0 V0 Ds : ℝ) (hb : 0 < b) (hEP : 0 < EP) (hEL : 0 < EL) (hB0 : 0 < B0)
    (hV0 : 0 < V0) (eDs : Ds = EL - EP) :
    deriv (fun b ↦ log (B0 * exp ((-b) * EP) / (V0 * exp ((-b) * EL)))) b = Ds := by
  subst eDs
  have hder : HasDerivAt (fun b ↦ log (B0 * exp ((-b) * EP) / (V0 * exp ((-b) * EL)))) _ b :=
    ((((hasDerivAt_id' _).fun_neg.mul_const EP).exp.const_mul B0).fun_div (((hasDerivAt_id' _).fun_neg.mul_const EL).exp.const_mul V0) (by positivity)).log (by positivity)
  rw [hder.deriv]
  field_simp
  ring

/-- The apparent energy of the growth rate at fixed thickness, ERu = (EL + 2u·EP)/(1 + 2u), equals EL minus the diffusion share wu times Ds. -/
theorem rate_energy_from_diffusion_share (EP EL u Ds ERu wu : ℝ) (hEP : 0 < EP) (hEL : 0 < EL) (hu : 0 < u) (eDs : Ds = EL - EP)
    (eERu : ERu = (EL + 2 * u * EP) / (1 + 2 * u)) (ewu : wu = 2 * u / (1 + 2 * u)) :
    ERu = EL - wu * Ds := by
  subst ewu eERu eDs
  field_simp
  ring

/-- The apparent energy of the inverse time to reach a fixed thickness, Etu = (EL + u·EP)/(1 + u), equals EL minus the fraction u/(1 + u) of Ds. -/
theorem inverse_time_energy_from_scaled_thickness (EP EL u Ds Etu : ℝ) (hEP : 0 < EP) (hEL : 0 < EL) (hu : 0 < u) (eDs : Ds = EL - EP)
    (eEtu : Etu = (EL + u * EP) / (1 + u)) :
    Etu = EL - Ds * u / (1 + u) := by
  subst eEtu eDs
  field_simp
  ring

/-- The apparent energy of the thickness grown in a fixed time, Exu = (EL + u·EP)/(1 + 2u), equals EL minus the diffusion share wu times Gs = EL − EP/2. -/
theorem thickness_energy_from_diffusion_share (EP EL u Exu Gs wu : ℝ) (hEP : 0 < EP) (hEL : 0 < EL) (hu : 0 < u)
    (eExu : Exu = (EL + u * EP) / (1 + 2 * u)) (eGs : Gs = EL - EP / 2)
    (ewu : wu = 2 * u / (1 + 2 * u)) :
    Exu = EL - wu * Gs := by
  subst ewu eGs eExu
  field_simp
  ring

/-- The apparent energy of the thickness at fixed time, minus the activation energy EP of the parabolic constant B, equals (Ds − u·EP)/(1 + 2u). -/
theorem thickness_energy_minus_parabolic_energy (EP EL u Ds Exu : ℝ) (hEP : 0 < EP) (hEL : 0 < EL) (hu : 0 < u) (eDs : Ds = EL - EP)
    (eExu : Exu = (EL + u * EP) / (1 + 2 * u)) :
    Exu - EP = (Ds - u * EP) / (1 + 2 * u) := by
  subst eExu eDs
  field_simp
  ring

/-- At the same scaled thickness, the apparent energy Exu of the thickness equals the local growth exponent nn times the apparent energy Etu of the inverse time. -/
theorem thickness_energy_eq_exponent_mul_inverse_time_energy (EP EL u Etu Exu nn : ℝ) (hEP : 0 < EP) (hEL : 0 < EL) (hu : 0 < u)
    (eEtu : Etu = (EL + u * EP) / (1 + u)) (eExu : Exu = (EL + u * EP) / (1 + 2 * u))
    (enn : nn = (1 + u) / (1 + 2 * u)) :
    Exu = nn * Etu := by
  subst enn eExu eEtu
  field_simp

/-- At the same scaled thickness, the apparent energy ERu of the rate exceeds the apparent energy Exu of the thickness by wu·EP/2. -/
theorem rate_energy_minus_thickness_energy (EP EL u ERu Exu wu : ℝ) (hEP : 0 < EP) (hEL : 0 < EL) (hu : 0 < u)
    (eERu : ERu = (EL + 2 * u * EP) / (1 + 2 * u)) (eExu : Exu = (EL + u * EP) / (1 + 2 * u))
    (ewu : wu = 2 * u / (1 + 2 * u)) :
    ERu - Exu = wu * EP / 2 := by
  subst ewu eExu eERu
  ring

/-- The apparent energy of the thickness at fixed time equals (2·nn − 1)·EL + (1 − nn)·EP, where nn is the local growth exponent. -/
theorem thickness_energy_from_growth_exponent (EP EL u Exu nn : ℝ) (hEP : 0 < EP) (hEL : 0 < EL) (hu : 0 < u)
    (eExu : Exu = (EL + u * EP) / (1 + 2 * u)) (enn : nn = (1 + u) / (1 + 2 * u)) :
    Exu = (2 * nn - 1) * EL + (1 - nn) * EP := by
  subst enn eExu
  field_simp
  ring

end ApparentActivationEnergiesInLinearParabolic
